import Mathlib

/-!
# Step motion on a stepped silicon solidification front

A melted silicon layer regrows with a mean front that advances at constant speed v along its own normal. The front consists of flat (111) terraces, tilted by the angle q from the mean front (between 0 and π/2) and separated by equally spaced steps of height d. The coordinate x runs along the terraces in the direction of step motion, z runs along the terrace normal, and t is time. The mean front is described by x sin q + z cos q = v t.
-/

open Real

namespace StepMotionOnASteppedSilicon

/-- At fixed height z, the position x of the mean front moves along the terrace direction at the speed v / sin q. -/
theorem mean_front_speed_along_terrace (v q t z : ℝ) (hv : 0 < v) (hq : 0 < q) (ht : 0 < t) (hz : 0 < z) (hne : sin q ≠ 0) :
    deriv (fun t ↦ (v * t - z * cos q) / sin q) t = v / sin q := by
  have hder : HasDerivAt (fun t ↦ (v * t - z * cos q) / sin q) _ t :=
    (((hasDerivAt_id' _).const_mul v).sub_const (z * cos q)).div_const (sin q)
  rw [hder.deriv]
  ring

/-- At fixed position x, the mean front takes the time d cos q / v to rise from height z to z + d, that is, by one step height. -/
theorem time_for_mean_front_to_rise_one_step (v q z d x : ℝ) (hv : 0 < v) (hq : 0 < q) (hz : 0 < z) (hd : 0 < d) (hx : 0 < x) :
    ((z + d) * cos q + x * sin q) / v - (z * cos q + x * sin q) / v = d * cos q / v := by
  ring

end StepMotionOnASteppedSilicon
